import Mathlib

/-!
# Optic axes of a biaxial crystal from the Fresnel equation

A plane wave travels in a transparent, non-magnetic crystal with positive principal relative permittivities e1, e2 and e3, where e3 ≠ e1. The symbol u is the squared refractive index n². The unit wave normal has no component along principal axis 2; q1 and q3 are the squares of its components along principal axes 1 and 3.

The Fresnel equation, cleared of fractions, then requires the polynomial e1·q1·(u − e2)(u − e3) + e3·q3·(u − e1)(u − e2) to vanish. For e1 < e2 < e3, the optic axes have q1 = e3(e2 − e1)/(e2(e3 − e1)) and q3 = e1(e3 − e2)/(e2(e3 − e1)). These two expressions are premises here.
-/

open Real

namespace OpticAxesOfABiaxialCrystal

/-- The squared components q1 and q3 given for the optic axes add up to 1, as a unit wave normal without a component along principal axis 2 requires. -/
theorem optic_axis_squared_components_sum_to_one (e1 e2 e3 q1 q3 : ℝ) (he1 : 0 < e1) (he2 : 0 < e2) (he3 : 0 < e3)
    (hne : e2 * (e3 - e1) ≠ 0) (eq1 : q1 = e3 * (e2 - e1) / (e2 * (e3 - e1)))
    (eq3 : q3 = e1 * (e3 - e2) / (e2 * (e3 - e1))) :
    q1 + q3 = 1 := by
  subst eq3 eq1
  grind

/-- With the optic-axis values of q1 and q3, the Fresnel polynomial equals (e1·e3/e2)·(u − e2)², which has a double root at n² = e2. -/
theorem fresnel_polynomial_is_square_on_optic_axis (u e1 e2 e3 q1 q3 : ℝ) (hu : 0 < u) (he1 : 0 < e1) (he2 : 0 < e2) (he3 : 0 < e3)
    (hne : e2 * (e3 - e1) ≠ 0) (eq1 : q1 = e3 * (e2 - e1) / (e2 * (e3 - e1)))
    (eq3 : q3 = e1 * (e3 - e2) / (e2 * (e3 - e1))) :
    e1 * q1 * (u - e2) * (u - e3) + e3 * q3 * (u - e1) * (u - e2) = e1 * e3 / e2 * (u - e2) ^ 2 := by
  subst eq3 eq1
  grind

end OpticAxesOfABiaxialCrystal
